import Mathlib

/-!
# Electron–phonon resistivity of a metal: collision terms and temperature slope

Electrons in a cubic metal are scattered by harmonic phonons in equilibrium. A force drives the current, and the shift of the electron distribution is described by a single relaxation time, so it is proportional to the velocity component along the force. For two electron states, v1 and v2 are these components, both taken as positive, and p is the equilibrium transition rate between the states, equal in both directions. The collision terms are written without their common constant factor.

For the resistivity, t is the temperature and th the Debye temperature. The transport spectrum is modelled as proportional to ω⁴ up to the Debye frequency and zero above. With coupling and plasma frequency fixed, the classical resistivity is proportional to t. The resistivity up to the first quantum correction, divided by the constant ratio of classical resistivity to temperature, is then t·(1 − th²/(18t²)).
-/

open Real

namespace ElectronPhononResistivityOfAMetal

/-- For two states with positive velocity components along the force, the collision terms, each weighted with the velocity component of its state, add up to the transition rate times the square of the velocity difference. -/
theorem velocity_weighted_collision_terms_eq_rate_mul_sq_difference (p v1 v2 : ℝ) (hp : 0 < p) (hv1 : 0 < v1) (hv2 : 0 < v2) :
    v1 * p * (v1 - v2) + v2 * p * (v2 - v1) = p * (v1 - v2) ^ 2 := by
  ring

/-- The derivative with respect to temperature of the scaled resistivity t·(1 − th²/(18t²)) is 1 + th²/(18t²). -/
theorem deriv_resistivity_with_first_quantum_correction (t th : ℝ) (ht : 0 < t) (hth : 0 < th) :
    deriv (fun t ↦ t * (1 - th ^ 2 / (18 * t ^ 2))) t = 1 + th ^ 2 / (18 * t ^ 2) := by
  have hder : HasDerivAt (fun t ↦ t * (1 - th ^ 2 / (18 * t ^ 2))) _ t :=
    (hasDerivAt_id' _).fun_mul (((hasDerivAt_const _ (th ^ 2)).fun_div (((hasDerivAt_id' _).fun_pow 2).const_mul 18) (by positivity)).const_sub 1)
  rw [hder.deriv]
  field_simp
  ring

end ElectronPhononResistivityOfAMetal
